import Mathlib

/-!
# Buckling of a lamellar block copolymer film dilated between two plates

A lamellar block copolymer film of N layers with period Lp is unstrained between parallel plates at spacing H = N·Lp. Its outer surfaces are anchored; the spacing increases by dl (strain dl/H). The energy density is Bm·e²/2 plus a bending term, with layer modulus Bm and e = 1−Lp/(local period). The elastic length is lm = √(bending modulus/Bm) ≪ H. An undulation a·sin(kz)·cos(qx) has amplitude a, wavenumber q along the plates and k = mπ/H across them (m=1,2,…). It destabilises the flat stack above the strain k²/q²+lm²q². The critical strain is ep = 2π·lm/H, and g = dl/H−ep. Near threshold, the critical mode (m=1, q²=k/lm) drives a correction sin(2kz)·(b₀+b₂cos(2qx)). The resulting stripes' free energy per plate area, relative to the flat state and divided by Bm·H, is taken as −gq²a²/8 + 9q⁴a⁴/512 + k²b₀² + 3k²b₂²/2 + kq²a²(2b₀−3b₂)/16.
-/

open Real

namespace BucklingOfALamellarBlockCopolymer

/-- The threshold strain k²/q² + lm²q² of an undulation mode equals 2·lm·k plus the square (k/q − lm·q)². -/
theorem mode_threshold_strain_completed_square (k q lm : ℝ) (hk : 0 < k) (hq : 0 < q) (hlm : 0 < lm) :
    k ^ 2 / q ^ 2 + lm ^ 2 * q ^ 2 = 2 * lm * k + (k / q - lm * q) ^ 2 := by
  field_simp
  ring

/-- With the correction amplitudes b₂ = −b₀ = q²a²/(16k), the terms of fourth order in a in the reduced stripe energy add up to q⁴a⁴/128. -/
theorem quartic_stripe_energy_with_correction (k q a : ℝ) (hk : 0 < k) (hq : 0 < q) (ha : 0 < a) :
    9 * q ^ 4 * a ^ 4 / 512 + k ^ 2 * ((-q ^ 2) * a ^ 2 / (16 * k)) ^ 2 + 3 * k ^ 2 * (q ^ 2 * a ^ 2 / (16 * k)) ^ 2 / 2 + k * q ^ 2 * a ^ 2 * (2 * ((-q ^ 2) * a ^ 2 / (16 * k)) - 3 * (q ^ 2 * a ^ 2 / (16 * k))) / 16 = q ^ 4 * a ^ 4 / 128 := by
  field_simp
  ring

/-- For a positive excess strain g, the reduced stripe energy −gq²a²/8 + q⁴a⁴/128 takes the value −g²/2 at the amplitude a = √(8g)/q. -/
theorem reduced_energy_at_stripe_amplitude (g q : ℝ) (hg : 0 < g) (hq : 0 < q) :
    (-g) * q ^ 2 * (√(8 * g) / q) ^ 2 / 8 + q ^ 4 * (√(8 * g) / q) ^ 4 / 128 = (-g ^ 2) / 2 := by
  field_simp
  rw [Real.sq_sqrt (by positivity)]
  ring

/-- Take the free energy per plate area of the striped film near threshold as the flat-state value Bm·H·(dl/H)²/2 minus Bm·H·(dl/H − ep)²/2. Its derivative with respect to dl, the tensile stress, is the constant Bm·ep. -/
theorem stripe_stress_equals_critical_stress (ep Bm H dl : ℝ) (hep : 0 < ep) (hBm : 0 < Bm) (hH : 0 < H) (hdl : 0 < dl) :
    deriv (fun dl ↦ Bm * H * (dl / H) ^ 2 / 2 - Bm * H * (dl / H - ep) ^ 2 / 2) dl = Bm * ep := by
  have hder : HasDerivAt (fun dl ↦ Bm * H * (dl / H) ^ 2 / 2 - Bm * H * (dl / H - ep) ^ 2 / 2) _ dl :=
    (((((hasDerivAt_id' _).div_const H).fun_pow 2).const_mul (Bm * H)).div_const 2).fun_sub ((((((hasDerivAt_id' _).div_const H).sub_const ep).fun_pow 2).const_mul (Bm * H)).div_const 2)
  rw [hder.deriv]
  grind

/-- In the same gap H + dl, the elastic free energy per plate area of a flat stack of N + 1 layers minus that of a flat stack of N layers equals Bm·Lp·(Lp − 2·dl)/(2(H + dl)). -/
theorem flat_stack_energy_difference_for_extra_layer (Bm H Lp dl : ℝ) (hBm : 0 < Bm) (hH : 0 < H) (hLp : 0 < Lp) (hdl : 0 < dl) :
    Bm * (H + dl) * ((1 - (H + Lp) / (H + dl)) ^ 2 - (1 - H / (H + dl)) ^ 2) / 2 = Bm * Lp * (Lp - 2 * dl) / (2 * (H + dl)) := by
  field_simp
  ring

end BucklingOfALamellarBlockCopolymer
